import Mathlib

/-!
# Atomic hydrogen at a recombining surface: flux balance and response of the density ratio

Dilute H atoms diffuse steadily through still H₂ at uniform temperature and pressure, without gas-phase loss, from a source plane of fixed density nₛ to a flat holder at distance L, far beyond the mean free path.

In the first theorem, n is the H density at the holder, s the mean atomic speed and q the fraction of incident atoms that recombine. A Maxwell distribution with drift kept to first order gives the incident flux ns/4 + J/2, where J is the net flux toward the holder, so J = q(ns/4 + J/2).

Combining this with Fick's law, J = D(nₛ − n)/L with diffusivity D, gives the density ratio r = n/nₛ = 1/(1 + B). In the second theorem, B is this Damköhler number, qsL/[4D(1 − q/2)], and f is the factor by which a change of conditions multiplies B.
-/

open Real

namespace AtomicHydrogenAtARecombiningSurface

/-- For positive s, n and q with 4(1 − q/2) ≠ 0, the flux J = qsn/[4(1 − q/2)] satisfies the surface balance q(ns/4 + J/2) = J: the recombining fraction of the incident flux equals the net flux. -/
theorem recombination_flux_satisfies_surface_balance (s n q : ℝ) (hs : 0 < s) (hn : 0 < n) (hq : 0 < q) (hne : 4 * (1 - q / 2) ≠ 0) :
    q * (n * s / 4 + q * s * n / (4 * (1 - q / 2)) / 2) = q * s * n / (4 * (1 - q / 2)) := by
  grind

/-- If a positive Damköhler number B is multiplied by f > 0, the density ratio changes from r = 1/(1 + B) to r′ = 1/(1 + fB), and r′/r = 1/[1 + (f − 1)(1 − r)], with this last denominator taken to be nonzero. -/
theorem density_ratio_response_to_scaled_damkohler_number (B f : ℝ) (hB : 0 < B) (hf : 0 < f) (hne : 1 + (f - 1) * (1 - 1 / (1 + B)) ≠ 0) :
    1 / (1 + f * B) / (1 / (1 + B)) = 1 / (1 + (f - 1) * (1 - 1 / (1 + B))) := by
  grind

end AtomicHydrogenAtARecombiningSurface
